import Mathlib

/-!
# Boron implanted through SiGe into Si: the dose-matched Gaussian profile

Boron ions cross a SiGe film of thickness t into Si. In thick SiGe and thick Si their depth profiles are Gaussian, with mean ranges r1, r2 and straggles (standard deviations) w1, w2. Each ion is assumed to have the same standard normal variable z in both materials: it would stop at r1+w1·z in SiGe and at r2+w2·z in Si. For transmitted ions the film acts as Si of thickness tes, so they stop at depth Xz = t+r2+w2·z−tes below the film's top surface. The dose-matched value tes = r2+(t−r1)·w2/w1 is taken as a premise; range scaling would give t·r2/r1 instead. In the two-film case, r2 and w2 belong to a second film of thickness tt beneath the first, on a substrate with mean range r3 and straggle w3. Ranges, straggles and film thicknesses are positive.
-/

open Real

namespace BoronImplantedThroughSigeIntoSi

/-- The standard normal density at z divided by the derivative dXz/dz, assumed nonzero, equals the normalised Gaussian of thick Si (mean r2, straggle w2) evaluated at Xz − t + tes. For transmitted ions this quotient is the concentration per unit dose. -/
theorem substrate_profile_is_shifted_si_gaussian (z r1 r2 w1 w2 t tes Xz : ℝ) (hr1 : 0 < r1) (hr2 : 0 < r2) (hw1 : 0 < w1) (hw2 : 0 < w2)
    (ht : 0 < t)
    (hne : √(2 * π) * deriv (fun z ↦ t + r2 + w2 * z - (r2 + (t - r1) * w2 / w1)) z ≠ 0)
    (etes : tes = r2 + (t - r1) * w2 / w1) (eXz : Xz = t + r2 + w2 * z - tes) :
    exp ((-z ^ 2) / 2) / (√(2 * π) * deriv (fun z ↦ t + r2 + w2 * z - (r2 + (t - r1) * w2 / w1)) z) = exp ((-(Xz - t + tes - r2) ^ 2) / (2 * w2 ^ 2)) / (√(2 * π) * w2) := by
  subst eXz etes
  have hder : HasDerivAt (fun z ↦ t + r2 + w2 * z - (r2 + (t - r1) * w2 / w1)) _ z :=
    (((hasDerivAt_id' _).const_mul w2).const_add (t + r2)).sub_const (r2 + (t - r1) * w2 / w1)
  rw [hder.deriv]
  grind

/-- The depth Xz − t at which a transmitted ion stops below the interface is w2/w1 times the distance r1 + w1·z − t that it would still have covered in SiGe. -/
theorem remaining_depth_scales_by_straggle_ratio (z r1 r2 w1 w2 t tes Xz : ℝ) (hr1 : 0 < r1) (hr2 : 0 < r2) (hw1 : 0 < w1) (hw2 : 0 < w2)
    (ht : 0 < t) (etes : tes = r2 + (t - r1) * w2 / w1) (eXz : Xz = t + r2 + w2 * z - tes) :
    Xz - t = w2 / w1 * (r1 + w1 * z - t) := by
  subst eXz etes
  field_simp
  ring

/-- The dose-matched equivalent thickness tes minus the range-scaled thickness t·r2/r1 equals (t − r1)·(w2/w1 − r2/r1). -/
theorem dose_matched_minus_range_scaled_thickness (r1 r2 w1 w2 t tes : ℝ) (hr1 : 0 < r1) (hr2 : 0 < r2) (hw1 : 0 < w1) (hw2 : 0 < w2)
    (ht : 0 < t) (etes : tes = r2 + (t - r1) * w2 / w1) :
    tes - t * r2 / r1 = (t - r1) * (w2 / w1 - r2 / r1) := by
  subst etes
  field_simp
  ring

/-- For two stacked films, the equivalent thickness in the substrate material, taken as r3 + w3·(tes + tt − r2)/w2 by matching standardised depths at the lower interface, equals r3 + w3·((t − r1)/w1 + tt/w2). -/
theorem two_film_equivalent_thickness_expanded (r1 r2 r3 w1 w2 w3 t tt tes : ℝ) (hr1 : 0 < r1) (hr2 : 0 < r2) (hr3 : 0 < r3)
    (hw1 : 0 < w1) (hw2 : 0 < w2) (hw3 : 0 < w3) (ht : 0 < t) (htt : 0 < tt)
    (etes : tes = r2 + (t - r1) * w2 / w1) :
    r3 + w3 * (tes + tt - r2) / w2 = r3 + w3 * ((t - r1) / w1 + tt / w2) := by
  subst etes
  field_simp
  ring

end BoronImplantedThroughSigeIntoSi
